import Mathlib

/-!
# Drain current, transconductance and Y-function of a fully depleted silicon-on-insulator transistor

An n-channel fully depleted silicon-on-insulator transistor operates in strong inversion at fixed back-gate voltage and drain voltage vq = V_ds. Its bias-independent series resistance r = R is split equally between source and drain. The mean overdrive is u = V_g−V_th−nV_ds/2 (gate voltage V_g, threshold V_th, capacitance factor n). The drain current's derivative with respect to u is the transconductance g_m, and Y = I_d/√g_m.

The mobility, uniform along the channel, is μ₀/(1+θ₀u), with t0 = θ₀. The gain factor is b = β = (W/L)μ₀C_ox (channel width W, length L, front-gate capacitance per area C_ox). Further, s = √(βV_ds) and k = θ = θ₀+βR. Both Ic and Ih denote the drain current I_d for this mobility law; Iq is the current for mobility μ₀/(1+θ₀u+θ₂u²), with q2 = θ₂. The current formulas are taken as given; u and all parameters are positive.
-/

open Real

namespace DrainCurrentTransconductanceAndYFunction

/-- The current I_d = βV_ds·u/(1 + (θ₀ + βR)u) satisfies the channel equation I_d(1 + θ₀u) = βu(V_ds − R·I_d), in which the series resistance reduces the voltage across the channel. -/
theorem drain_current_satisfies_channel_equation_with_series_resistance (b vq u t0 r Ic : ℝ) (hb : 0 < b) (hvq : 0 < vq) (hu : 0 < u) (ht0 : 0 < t0) (hr : 0 < r)
    (eIc : Ic = b * vq * u / (1 + (t0 + b * r) * u)) :
    Ic * (1 + t0 * u) = b * u * (vq - r * Ic) := by
  subst eIc
  field_simp
  ring

/-- The derivative of the drain current βV_ds·u/(1 + (θ₀ + βR)u) with respect to the overdrive u is g_m = βV_ds/(1 + (θ₀ + βR)u)². -/
theorem transconductance_with_series_resistance (b vq u t0 r : ℝ) (hb : 0 < b) (hvq : 0 < vq) (hu : 0 < u) (ht0 : 0 < t0) (hr : 0 < r) :
    deriv (fun u ↦ b * vq * u / (1 + (t0 + b * r) * u)) u = b * vq / (1 + (t0 + b * r) * u) ^ 2 := by
  have hder : HasDerivAt (fun u ↦ b * vq * u / (1 + (t0 + b * r) * u)) _ u :=
    ((hasDerivAt_id' _).const_mul (b * vq)).fun_div (((hasDerivAt_id' _).const_mul (t0 + b * r)).const_add 1) (by positivity)
  rw [hder.deriv]
  ring

/-- For the current I_d = s²u/(1 + θu) with nonzero transconductance, the tangent drawn at overdrive u meets the overdrive axis at u − I_d/g_m = −θu². -/
theorem current_tangent_intercept_eq_neg_theta_mul_overdrive_sq (u s k Ih : ℝ) (hu : 0 < u) (hs : 0 < s) (hk : 0 < k)
    (hne : deriv (fun u ↦ s ^ 2 * u / (1 + k * u)) u ≠ 0)
    (eIh : Ih = s ^ 2 * u / (1 + k * u)) :
    u - Ih / deriv (fun u ↦ s ^ 2 * u / (1 + k * u)) u = (-k) * u ^ 2 := by
  subst eIh
  have hder : HasDerivAt (fun u ↦ s ^ 2 * u / (1 + k * u)) _ u :=
    ((hasDerivAt_id' _).const_mul (s ^ 2)).fun_div (((hasDerivAt_id' _).const_mul k).const_add 1) (by positivity)
  rw [hder.deriv]
  field_simp
  ring

/-- For the current I_d = s²u/(1 + θu + θ₂u²) of the quadratic mobility law, the ratio g_m/I_d², which is 1/Y² where g_m > 0, equals (1/u² − θ₂)/s². This expression does not contain θ. -/
theorem inverse_y_squared_for_quadratic_mobility_law (u s k q2 Iq : ℝ) (hu : 0 < u) (hs : 0 < s) (hk : 0 < k) (hq2 : 0 < q2)
    (eIq : Iq = s ^ 2 * u / (1 + k * u + q2 * u ^ 2)) :
    deriv (fun u ↦ s ^ 2 * u / (1 + k * u + q2 * u ^ 2)) u / Iq ^ 2 = (1 / u ^ 2 - q2) / s ^ 2 := by
  subst eIq
  have hder : HasDerivAt (fun u ↦ s ^ 2 * u / (1 + k * u + q2 * u ^ 2)) _ u :=
    ((hasDerivAt_id' _).const_mul (s ^ 2)).fun_div ((((hasDerivAt_id' _).const_mul k).const_add 1).fun_add (((hasDerivAt_id' _).fun_pow 2).const_mul q2)) (by positivity)
  rw [hder.deriv]
  field_simp
  ring

end DrainCurrentTransconductanceAndYFunction
